import Mathlib

/-!
# Elastic energy of a bonded wafer pair in a four-fibre model

Two isotropic, linear elastic wafers of equal thickness h and equal moduli are bonded face to face with mismatched natural strains. The stress through the thickness is zero.

In elastic_energy_density_split, Y is Young's modulus, nu the Poisson ratio, and p and q are the elastic strains along the pair and across its width.

In the other theorems, Y is the plane-strain modulus (Young's modulus over 1 − nu²), and the width strain is fixed. Each wafer is replaced by two fibres of stiffness Y·h/2, at distance d = h/(2√3) on either side of its mid-plane. The natural strains along the pair are +em/2 (upper) and −em/2 (lower), measured from their mean. The bonded pair has strain u + k·z at height z above the bond, with curvature k. W4 is the fibres' elastic energy per unit area.
-/

open Real

namespace ElasticEnergyOfABondedWafer

/-- The elastic energy density equals a square in the combined strain p + nu·q, weighted by half the plane-strain modulus, plus a term in the width strain q alone, weighted by half of Young's modulus. -/
theorem elastic_energy_density_split (Y p q nu : ℝ) (hY : 0 < Y) (hnu : 0 < nu) (hne : 2 * (1 - nu ^ 2) ≠ 0)
    (hne1 : 1 - nu ^ 2 ≠ 0) :
    Y / (2 * (1 - nu ^ 2)) * (p ^ 2 + q ^ 2 + 2 * nu * p * q) = Y / (1 - nu ^ 2) / 2 * (p + nu * q) ^ 2 + Y / 2 * q ^ 2 := by
  field_simp
  ring

/-- The summed energy of the four fibres is a quadratic polynomial in the strain u at the bond and the curvature k, with no term that mixes the two. -/
theorem four_fibre_energy_eq_quadratic (h Y em k u d W4 : ℝ) (hh : 0 < h) (hY : 0 < Y) (hem : 0 < em) (hk : 0 < k)
    (ed : d = h / (2 * √3))
    (eW4 : W4 = Y * h / 4 * ((u + k * (h / 2 + d) - em / 2) ^ 2 + (u + k * (h / 2 - d) - em / 2) ^ 2 + (u + k * ((-h) / 2 + d) + em / 2) ^ 2 + (u + k * ((-h) / 2 - d) + em / 2) ^ 2)) :
    W4 = Y * h / 4 * (4 * u ^ 2 + 4 * h ^ 2 / 3 * k ^ 2 - 2 * h * em * k + em ^ 2) := by
  subst eW4 ed
  grind

/-- With zero strain at the bond and curvature 3·em/(4·h), the four fibres store the energy Y·em²·h/16 per unit area. -/
theorem four_fibre_energy_at_curvature_three_em_div_four_h (h Y em : ℝ) (hh : 0 < h) (hY : 0 < Y) (hem : 0 < em) :
    Y * h / 4 * ((0 + 3 * em / (4 * h) * (h / 2 + h / (2 * √3)) - em / 2) ^ 2 + (0 + 3 * em / (4 * h) * (h / 2 - h / (2 * √3)) - em / 2) ^ 2 + (0 + 3 * em / (4 * h) * ((-h) / 2 + h / (2 * √3)) + em / 2) ^ 2 + (0 + 3 * em / (4 * h) * ((-h) / 2 - h / (2 * √3)) + em / 2) ^ 2) = Y * em ^ 2 * h / 16 := by
  grind

/-- With zero strain at the bond and zero curvature, the four fibres store the energy Y·em²·h/4 per unit area. -/
theorem four_fibre_energy_at_zero_curvature (h Y em : ℝ) (hh : 0 < h) (hY : 0 < Y) (hem : 0 < em) :
    Y * h / 4 * ((0 + 0 * (h / 2 + h / (2 * √3)) - em / 2) ^ 2 + (0 + 0 * (h / 2 - h / (2 * √3)) - em / 2) ^ 2 + (0 + 0 * ((-h) / 2 + h / (2 * √3)) + em / 2) ^ 2 + (0 + 0 * ((-h) / 2 - h / (2 * √3)) + em / 2) ^ 2) = Y * em ^ 2 * h / 4 := by
  ring

end ElasticEnergyOfABondedWafer
